import Mathlib

/-!
# Static screening of a point charge by a two-dimensional electron gas at finite temperature

Electrons occupy one parabolic subband of zero thickness between two dielectrics, with constant density of states D per area. A point charge lies in the sheet, and screening is static, linear and local. At temperature T and chemical potential ζ, counted from the subband edge, the electron density is n = D·k_B·T·ln(1 + exp(eta)), where eta = ζ/(k_B·T). A potential energy U induces the density −Ds·U, where Ds = ∂n/∂ζ.

In SI units, ee is the elementary charge, ep is the mean absolute permittivity of the two dielectrics, and y is the magnitude of the in-plane wave vector. The Fourier transform of an electron's unscreened potential energy near one elementary charge has magnitude ee²/(2·ep·y). Self-consistent screening divides it by the dielectric function 1 + ee²·Ds/(2·ep·y).
-/

open Real

namespace StaticScreeningOfAPointCharge

/-- For positive y, ee, ep and Ds, the unscreened potential energy ee²/(2·ep·y) divided by the dielectric function equals ee²/(2·ep·(y + q_s)), with screening constant q_s = ee²·Ds/(2·ep). -/
theorem screened_potential_eq_coulomb_with_shifted_wave_number (y ee ep Ds : ℝ) (hy : 0 < y) (hee : 0 < ee) (hep : 0 < ep) (hDs : 0 < Ds) :
    ee ^ 2 / (2 * ep * y) / (1 + ee ^ 2 * Ds / (2 * ep * y)) = ee ^ 2 / (2 * ep * (y + ee ^ 2 * Ds / (2 * ep))) := by
  field_simp

/-- The derivative of the reduced density n/(D·k_B·T) = ln(1 + exp(eta)) with respect to the reduced chemical potential eta is 1/(1 + exp(−eta)). -/
theorem deriv_reduced_density_wrt_reduced_chemical_potential (eta : ℝ) :
    deriv (fun eta ↦ log (1 + exp eta)) eta = 1 / (1 + exp (-eta)) := by
  have hder : HasDerivAt (fun eta ↦ log (1 + exp eta)) _ eta :=
    ((hasDerivAt_id' _).exp.const_add 1).log (by positivity)
  rw [hder.deriv]
  simp only [Real.exp_add, Real.exp_sub, Real.exp_neg]
  field_simp
  ring

end StaticScreeningOfAPointCharge
